import Mathlib

/-!
# The Bruggeman mixture: field in a grain, effective permittivity and conduction threshold

Two linear, isotropic phases with relative permittivities ea and eb fill volume fractions f and 1 − f. In Bruggeman's quasistatic model each grain is a sphere of radius a, embedded in a medium with the mixture's permittivity ee, in a far field E0. The theorems take the permittivities real and positive.

With r the distance from the centre and th the polar angle from the field, a phase-1 grain has potential −3·ee/(ea + 2·ee)·E0·r·cos th inside and −E0·r·cos th + betaA·E0·a³·cos th/r² outside. The dipole strengths are betaA = (ea − ee)/(ea + 2·ee) and betaB = (eb − ee)/(eb + 2·ee); bbar is their volume average. The Bruggeman quadratic is 2·ee² − bs·ee − ea·eb, with bs = (3f − 1)·ea + (2 − 3f)·eb. Further, x = ea/eb, and fp is the conductor's volume fraction in a conductor–insulator mixture.
-/

open Real

namespace TheBruggemanMixtureFieldInA

/-- At the grain surface r = a, the outside potential (applied field plus induced dipole) equals the inside potential. -/
theorem potential_continuous_at_grain_surface (a th ea ee E0 : ℝ) (ha : 0 < a) (hth : 0 < th) (hea : 0 < ea) (hee : 0 < ee)
    (hE0 : 0 < E0) :
    (-E0) * a * cos th + (ea - ee) / (ea + 2 * ee) * E0 * a ^ 3 * cos th / a ^ 2 = (-3) * ee / (ea + 2 * ee) * E0 * a * cos th := by
  field_simp
  ring

/-- At r = a, ee times the radial derivative of the outside potential equals ea times that of the inside potential, so the normal component of D is continuous. -/
theorem normal_displacement_continuous_at_grain_surface (a th ea ee E0 : ℝ) (ha : 0 < a) (hth : 0 < th) (hea : 0 < ea) (hee : 0 < ee)
    (hE0 : 0 < E0) :
    ee * deriv (fun r ↦ (-E0) * r * cos th + (ea - ee) / (ea + 2 * ee) * E0 * a ^ 3 * cos th / r ^ 2) a = ea * deriv (fun r ↦ (-3) * ee / (ea + 2 * ee) * E0 * r * cos th) a := by
  have hder1 : HasDerivAt (fun r ↦ (-E0) * r * cos th + (ea - ee) / (ea + 2 * ee) * E0 * a ^ 3 * cos th / r ^ 2) _ a :=
    (((hasDerivAt_id' _).const_mul (-E0)).mul_const (cos th)).fun_add ((hasDerivAt_const _ ((ea - ee) / (ea + 2 * ee) * E0 * a ^ 3 * cos th)).fun_div ((hasDerivAt_id' _).fun_pow 2) (by positivity))
  have hder2 : HasDerivAt (fun r ↦ (-3) * ee / (ea + 2 * ee) * E0 * r * cos th) _ a :=
    ((hasDerivAt_id' _).const_mul ((-3) * ee / (ea + 2 * ee) * E0)).mul_const (cos th)
  rw [hder1.deriv, hder2.deriv]
  field_simp
  ring

/-- The volume average of the fields inside the grains of the two phases, in units of E0, equals 1 − bbar. -/
theorem mean_field_eq_one_sub_mean_dipole (ea eb ee f betaA betaB bbar : ℝ) (hea : 0 < ea) (heb : 0 < eb) (hee : 0 < ee)
    (hf : 0 < f) (ebetaA : betaA = (ea - ee) / (ea + 2 * ee))
    (ebetaB : betaB = (eb - ee) / (eb + 2 * ee)) (ebbar : bbar = f * betaA + (1 - f) * betaB) :
    f * 3 * ee / (ea + 2 * ee) + (1 - f) * 3 * ee / (eb + 2 * ee) = 1 - bbar := by
  subst ebbar ebetaB ebetaA
  field_simp
  ring

/-- The volume average of the displacement D inside the grains of the two phases, in units of ε₀·E0, equals ee·(1 + 2·bbar). -/
theorem mean_displacement_in_terms_of_mean_dipole (ea eb ee f betaA betaB bbar : ℝ) (hea : 0 < ea) (heb : 0 < eb) (hee : 0 < ee)
    (hf : 0 < f) (ebetaA : betaA = (ea - ee) / (ea + 2 * ee))
    (ebetaB : betaB = (eb - ee) / (eb + 2 * ee)) (ebbar : bbar = f * betaA + (1 - f) * betaB) :
    f * ea * 3 * ee / (ea + 2 * ee) + (1 - f) * eb * 3 * ee / (eb + 2 * ee) = ee * (1 + 2 * bbar) := by
  subst ebbar ebetaB ebetaA
  field_simp
  ring

/-- The mean dipole strength bbar, multiplied by the denominators ea + 2·ee and eb + 2·ee, equals minus the Bruggeman quadratic. -/
theorem mean_dipole_times_denominators_eq_neg_quadratic (ea eb ee f betaA betaB bbar bs : ℝ) (hea : 0 < ea) (heb : 0 < eb) (hee : 0 < ee)
    (hf : 0 < f) (ebetaA : betaA = (ea - ee) / (ea + 2 * ee))
    (ebetaB : betaB = (eb - ee) / (eb + 2 * ee)) (ebbar : bbar = f * betaA + (1 - f) * betaB)
    (ebs : bs = (3 * f - 1) * ea + (2 - 3 * f) * eb) :
    bbar * (ea + 2 * ee) * (eb + 2 * ee) = -(2 * ee ^ 2 - bs * ee - ea * eb) := by
  subst ebs ebbar ebetaB ebetaA
  field_simp
  ring

/-- At f = 1 the Bruggeman quadratic factors as (ee − ea)·(2·ee + eb). -/
theorem bruggeman_quadratic_factors_for_pure_phase (ea eb ee : ℝ) (hea : 0 < ea) (heb : 0 < eb) (hee : 0 < ee) :
    2 * ee ^ 2 - ((3 * 1 - 1) * ea + (2 - 3 * 1) * eb) * ee - ea * eb = (ee - ea) * (2 * ee + eb) := by
  ring

/-- With the mixture's conductivity set to (3·fp − 1)/2 times the conductor's, its form above the threshold fp = 1/3, the field in a conducting grain weighted by fp equals 1 − (3/2)·(1 − fp) in units of E0. The subtracted term is the field 3/2 in an insulating grain weighted by its volume fraction. -/
theorem conductor_field_share_eq_one_sub_insulator_share (fp : ℝ) (hfp : 0 < fp) (hne : 1 + 2 * (3 * fp - 1) / 2 ≠ 0) :
    fp * 3 * ((3 * fp - 1) / 2) / (1 + 2 * (3 * fp - 1) / 2) = 1 - 3 * (1 - fp) / 2 := by
  field_simp
  ring

/-- For a positive permittivity ratio x, the discriminant of the Bruggeman quadratic divided by eb², namely ((3f − 1)·x + 2 − 3f)² + 8x, equals (3f − 1)²·x² + (4 + 18f(1 − f))·x + (2 − 3f)². -/
theorem discriminant_expanded_in_permittivity_ratio (x f : ℝ) (hx : 0 < x) (hf : 0 < f) :
    ((3 * f - 1) * x + 2 - 3 * f) ^ 2 + 8 * x = (3 * f - 1) ^ 2 * x ^ 2 + (4 + 18 * f * (1 - f)) * x + (2 - 3 * f) ^ 2 := by
  ring

end TheBruggemanMixtureFieldInA
